import Mathlib

/-!
# Charge and energy of a magnetic tunnel barrier under voltage

A voltage v across an insulating barrier lowers the reversal barrier of an adjoining magnetic layer. The response is linear, without leakage or built-in fields. The free energy at fixed voltage is G = −cs·v²/2 + n·(b − g·v). Here cs is the capacitance with the moment along the layer normal, b the reversal barrier at zero voltage, and n = sin²θ, with θ the angle of the moment from the normal (n = 1 in-plane). The coefficient g = z·a/d1 is the loss of reversal barrier per unit voltage, where a is the layer's area, d1 the total thickness of the insulator and z the loss of anisotropy energy per area per unit of mean field v/d1. The insulator's effective absolute permittivity is e1, so cs = e1·a/d1. The anisotropy energy per area is ks, so b = ks·a. The voltage b/g cancels the reversal barrier.
-/

open Real

namespace ChargeAndEnergyOfAMagnetic

/-- The negative derivative of the free energy with respect to voltage, which is the charge, equals cs·v + n·g. -/
theorem charge_eq_neg_deriv_free_energy (v cs b g n : ℝ) (hv : 0 < v) (hcs : 0 < cs) (hb : 0 < b) (hg : 0 < g) (hn : 0 < n) :
    -deriv (fun v ↦ (-cs) * v ^ 2 / 2 + n * (b - g * v)) v = cs * v + n * g := by
  have hder : HasDerivAt (fun v ↦ (-cs) * v ^ 2 / 2 + n * (b - g * v)) _ v :=
    ((((hasDerivAt_id' _).fun_pow 2).const_mul (-cs)).div_const 2).fun_add ((((hasDerivAt_id' _).const_mul g).const_sub b).const_mul n)
  rw [hder.deriv]
  ring

/-- Subtracting v times the voltage derivative of G from G gives the stored energy, cs·v²/2 + n·b. -/
theorem stored_energy_from_free_energy (v cs b g n G : ℝ) (hv : 0 < v) (hcs : 0 < cs) (hb : 0 < b) (hg : 0 < g) (hn : 0 < n)
    (eG : G = (-cs) * v ^ 2 / 2 + n * (b - g * v)) :
    G - v * deriv (fun v ↦ (-cs) * v ^ 2 / 2 + n * (b - g * v)) v = cs * v ^ 2 / 2 + n * b := by
  subst eG
  have hder : HasDerivAt (fun v ↦ (-cs) * v ^ 2 / 2 + n * (b - g * v)) _ v :=
    ((((hasDerivAt_id' _).fun_pow 2).const_mul (-cs)).div_const 2).fun_add ((((hasDerivAt_id' _).const_mul g).const_sub b).const_mul n)
  rw [hder.deriv]
  ring

/-- With the reversal barrier written as ks·a, the capacitive energy e1·d1·(ks·a)²/(2·z²·a) at the cancelling voltage equals e1·d1·ks²·a/(2·z²). -/
theorem cancellation_energy_in_terms_of_anisotropy_per_area (d1 e1 a z ks : ℝ) (hd1 : 0 < d1) (he1 : 0 < e1) (ha : 0 < a) (hz : 0 < z) (hks : 0 < ks) :
    e1 * d1 * (ks * a) ^ 2 / (2 * z ^ 2 * a) = e1 * d1 * ks ^ 2 * a / (2 * z ^ 2) := by
  field_simp

end ChargeAndEnergyOfAMagnetic
